import Mathlib

/-!
# Evaporation of a droplet with surface and diffusion resistances

A spherical droplet of pure liquid with radius r evaporates into a gas at rest relative to it and at the same temperature. The vapour is dilute, its profile is steady, and the radial bulk flow of the gas is left out. Rates count molecules per unit time, positive outwards.

D is the diffusion coefficient of the vapour in the gas, u the mean speed of the vapour molecules, and a the accommodation coefficient, the fraction of striking vapour molecules that the liquid takes up. The number density of the vapour is nS at saturation, nI far from the droplet and n1 at the droplet surface; rho is the distance from the droplet's centre. The length rx = 4D/(a u) is the radius at which the surface and diffusion resistances are equal, and nsurf = (r nS + rx nI)/(r + rx) is a surface density. L is the mean free path defined by D = L u/3.
-/

open Real

namespace EvaporationOfADropletWithSurface

/-- For the vapour profile nI + (n1 − nI) r/rho, Fick's law gives the rate 4πrD(n1 − nI) through the sphere of radius rho, whatever the value of rho. -/
theorem fick_rate_of_vapour_profile (r rho D n1 nI : ℝ) (hr : 0 < r) (hrho : 0 < rho) (hD : 0 < D) (hn1 : 0 < n1)
    (hnI : 0 < nI) :
    (-4) * π * rho ^ 2 * D * deriv (fun rho ↦ nI + (n1 - nI) * r / rho) rho = 4 * π * r * D * (n1 - nI) := by
  have hder : HasDerivAt (fun rho ↦ nI + (n1 - nI) * r / rho) _ rho :=
    ((hasDerivAt_const _ ((n1 - nI) * r)).fun_div (hasDerivAt_id' _) (by positivity)).const_add nI
  rw [hder.deriv]
  field_simp
  ring

/-- At the surface density nsurf, the surface law πr² a u (nS − nsurf) gives the evaporation rate 4πD(nS − nI) r²/(r + rx). -/
theorem surface_law_rate_at_nsurf (r D a u nS nI rx nsurf : ℝ) (hr : 0 < r) (hD : 0 < D) (ha : 0 < a) (hu : 0 < u)
    (hnS : 0 < nS) (hnI : 0 < nI) (erx : rx = 4 * D / (a * u))
    (ensurf : nsurf = (r * nS + rx * nI) / (r + rx)) :
    π * r ^ 2 * a * u * (nS - nsurf) = 4 * π * D * (nS - nI) * r ^ 2 / (r + rx) := by
  subst ensurf erx
  field_simp
  ring

/-- At the surface density nsurf, the diffusion law 4πrD(nsurf − nI) gives the evaporation rate 4πD(nS − nI) r²/(r + rx). -/
theorem diffusion_law_rate_at_nsurf (r D a u nS nI rx nsurf : ℝ) (hr : 0 < r) (hD : 0 < D) (ha : 0 < a) (hu : 0 < u)
    (hnS : 0 < nS) (hnI : 0 < nI) (erx : rx = 4 * D / (a * u))
    (ensurf : nsurf = (r * nS + rx * nI) / (r + rx)) :
    4 * π * r * D * (nsurf - nI) = 4 * π * D * (nS - nI) * r ^ 2 / (r + rx) := by
  subst ensurf erx
  field_simp
  ring

/-- With the diffusion coefficient L u/3, the radius at which the two resistances are equal is 4L/(3a). -/
theorem equal_resistance_radius_from_mean_free_path (a u L : ℝ) (ha : 0 < a) (hu : 0 < u) (hL : 0 < L) :
    4 * (L * u / 3) / (a * u) = 4 * L / (3 * a) := by
  field_simp

end EvaporationOfADropletWithSurface
